import Mathlib

/-!
# Landau levels of an electron in crossed electric and magnetic fields

An electron of charge −q and isotropic mass M moves nonrelativistically, without scattering, in the xy plane. A magnetic field Bs points along z and an electric field Fs along x, both static and uniform, so the electric potential energy is q·Fs·x. Units are SI, hb is ħ, and q, M, Bs, Fs, hb are positive.

The cyclotron frequency is w = q·Bs/M, the squared magnetic length l2 = hb/(q·Bs), the drift speed vs = Fs/Bs, and ds = M·Fs/(q·Bs²) is the distance by which the electric field shifts a state of given k towards −x.

In the Landau gauge A = Bs·x·ŷ, a state with wave number k along y has the effective potential energy Vk = (hb·k + q·Bs·x)²/(2M) + q·Fs·x for its motion along x. Its centre is Xk = −k·l2 − ds and its energy is hb·w·(n + ½) + q·Fs·Xk + M·vs²/2, with n = 0, 1, 2, ….
-/

open Real

namespace LandauLevelsOfAnElectronIn

/-- The cyclotron frequency w times the displacement distance ds equals the drift speed vs. -/
theorem cyclotron_frequency_mul_displacement_eq_drift_speed (q M Bs Fs ds vs w : ℝ) (hq : 0 < q) (hM : 0 < M) (hBs : 0 < Bs) (hFs : 0 < Fs)
    (eds : ds = M * Fs / (q * Bs ^ 2)) (evs : vs = Fs / Bs) (ew : w = q * Bs / M) :
    w * ds = vs := by
  subst ew evs eds
  field_simp

/-- The decrease q·Fs·ds in electric potential energy over a shift by ds towards −x equals M·vs², twice the kinetic energy of the drift. -/
theorem potential_energy_drop_over_displacement_eq_twice_drift_energy (q M Bs Fs ds vs : ℝ) (hq : 0 < q) (hM : 0 < M) (hBs : 0 < Bs) (hFs : 0 < Fs)
    (eds : ds = M * Fs / (q * Bs ^ 2)) (evs : vs = Fs / Bs) :
    q * Fs * ds = M * vs ^ 2 := by
  subst evs eds
  field_simp

/-- The magnitude q·Fs of the electric force times the squared magnetic length l2 equals ħ times the drift speed vs. -/
theorem electric_force_mul_magnetic_length_sq_eq_hbar_mul_drift_speed (hb q Bs Fs l2 vs : ℝ) (hhb : 0 < hb) (hq : 0 < q) (hBs : 0 < Bs) (hFs : 0 < Fs)
    (el2 : l2 = hb / (q * Bs)) (evs : vs = Fs / Bs) :
    q * Fs * l2 = hb * vs := by
  subst evs el2
  field_simp

/-- The effective potential energy Vk equals that of a harmonic oscillator of mass M and frequency w centred on Xk, plus the x-independent term q·Fs·Xk + M·vs²/2. -/
theorem effective_potential_eq_displaced_oscillator_add_constant (x k hb q M Bs Fs Vk ds l2 Xk vs w : ℝ) (hhb : 0 < hb) (hq : 0 < q) (hM : 0 < M)
    (hBs : 0 < Bs) (hFs : 0 < Fs)
    (eVk : Vk = (hb * k + q * Bs * x) ^ 2 / (2 * M) + q * Fs * x)
    (eds : ds = M * Fs / (q * Bs ^ 2)) (el2 : l2 = hb / (q * Bs)) (eXk : Xk = (-k) * l2 - ds)
    (evs : vs = Fs / Bs) (ew : w = q * Bs / M) :
    Vk = M * w ^ 2 * (x - Xk) ^ 2 / 2 + q * Fs * Xk + M * vs ^ 2 / 2 := by
  subst ew evs eXk el2 eds eVk
  field_simp
  ring

/-- The x-derivative of the effective potential energy at x = Xk, added to q·Fs, equals q·Fs. That is, this derivative vanishes at the centre Xk. -/
theorem effective_potential_stationary_at_centre (k hb q M Bs Fs ds l2 Xk : ℝ) (hhb : 0 < hb) (hq : 0 < q) (hM : 0 < M) (hBs : 0 < Bs)
    (hFs : 0 < Fs) (eds : ds = M * Fs / (q * Bs ^ 2)) (el2 : l2 = hb / (q * Bs))
    (eXk : Xk = (-k) * l2 - ds) :
    deriv (fun x ↦ (hb * k + q * Bs * x) ^ 2 / (2 * M) + q * Fs * x) Xk + q * Fs = q * Fs := by
  subst eXk el2 eds
  have hder : HasDerivAt (fun x ↦ (hb * k + q * Bs * x) ^ 2 / (2 * M) + q * Fs * x) _ ((-k) * (hb / (q * Bs)) - M * Fs / (q * Bs ^ 2)) :=
    (((((hasDerivAt_id' _).const_mul (q * Bs)).const_add (hb * k)).fun_pow 2).div_const (2 * M)).fun_add ((hasDerivAt_id' _).const_mul (q * Fs))
  rw [hder.deriv]
  grind

/-- The energy offset q·Fs·Xk + M·vs²/2, written through the centre Xk, equals −hb·k·vs − M·vs²/2, written through the wave number k. -/
theorem energy_offset_in_terms_of_wave_number (k hb q M Bs Fs ds l2 Xk vs : ℝ) (hhb : 0 < hb) (hq : 0 < q) (hM : 0 < M) (hBs : 0 < Bs)
    (hFs : 0 < Fs) (eds : ds = M * Fs / (q * Bs ^ 2)) (el2 : l2 = hb / (q * Bs))
    (eXk : Xk = (-k) * l2 - ds) (evs : vs = Fs / Bs) :
    q * Fs * Xk + M * vs ^ 2 / 2 = (-hb) * k * vs - M * vs ^ 2 / 2 := by
  subst evs eXk el2 eds
  field_simp
  ring

/-- The derivative with respect to k of the energy offset q·Fs·Xk + M·vs²/2, with Xk = −k·l2 − ds, divided by ħ, equals −Fs/Bs at every k. This is the group velocity along y. -/
theorem group_velocity_of_energy_offset_eq_neg_drift_speed (k hb q M Bs Fs : ℝ) (hhb : 0 < hb) (hq : 0 < q) (hM : 0 < M) (hBs : 0 < Bs)
    (hFs : 0 < Fs) :
    deriv (fun k ↦ q * Fs * ((-k) * (hb / (q * Bs)) - M * Fs / (q * Bs ^ 2)) + M * (Fs / Bs) ^ 2 / 2) k / hb = (-Fs) / Bs := by
  have hder : HasDerivAt (fun k ↦ q * Fs * ((-k) * (hb / (q * Bs)) - M * Fs / (q * Bs ^ 2)) + M * (Fs / Bs) ^ 2 / 2) _ k :=
    ((((hasDerivAt_id' _).fun_neg.mul_const (hb / (q * Bs))).sub_const (M * Fs / (q * Bs ^ 2))).const_mul (q * Fs)).add_const (M * (Fs / Bs) ^ 2 / 2)
  rw [hder.deriv]
  field_simp

end LandauLevelsOfAnElectronIn
